import Mathlib

/-!
# Effective inertia tensor of a bent XY₂ molecule

A bent XY₂ molecule consists of point masses mX, mY, mY in the xz plane of Eckart axes. In the symmetric reference geometry, z is parallel to the Y–Y line and x lies along the bisector. The mass-weighted Jacobi vectors (Y to Y, and Y–Y midpoint to X) are s₁ = (q sin ga, 0, u) and s₂ = (w, 0, q cos ga), where tan ga is the reference value of |s₂|/|s₁|. The mass-weighted coordinate u changes the Y–Y distance, w moves X along the bisector, and q makes the bonds unequal. Ixx, Ixz and Izz are elements of the effective inertia tensor in the Watson Hamiltonian. Dd is the y component of s₁×s₂, which vanishes at linear geometries. For q = 0, rho is the distance of X from the Y–Y line.
-/

open Real

namespace EffectiveInertiaTensorOfABent

/-- For positive u, w, q and ga, with the effective inertia elements given as hypotheses, the determinant Ixx·Izz − Ixz² of the xz block equals Dd², where Dd = u·w − q²·sin(ga)·cos(ga). -/
theorem inertia_xz_block_determinant_is_square (u w q ga Dd Ixx Ixz Izz : ℝ) (hu : 0 < u) (hw : 0 < w) (hq : 0 < q) (hga : 0 < ga)
    (eDd : Dd = u * w - q ^ 2 * sin ga * cos ga) (eIxx : Ixx = u ^ 2 + q ^ 2 * (cos ga) ^ 2)
    (eIxz : Ixz = (-q) * (u * sin ga + w * cos ga))
    (eIzz : Izz = w ^ 2 + q ^ 2 * (sin ga) ^ 2) :
    Ixx * Izz - Ixz ^ 2 = Dd ^ 2 := by
  subst eIzz eIxz eIxx eDd
  ring

/-- With X at distance 2·mY·rho/(mX + 2·mY) and both Y nuclei at distance mX·rho/(mX + 2·mY) from the z axis through the centre of mass, their moments of inertia about that axis add up to m·rho². Here m = 2·mX·mY/(mX + 2·mY) is the reduced mass of X and the Y pair. -/
theorem axial_moment_eq_reduced_mass_mul_rho_sq (rho mX mY : ℝ) (hrho : 0 < rho) (hmX : 0 < mX) (hmY : 0 < mY) :
    mX * (2 * mY * rho / (mX + 2 * mY)) ^ 2 + 2 * mY * (mX * rho / (mX + 2 * mY)) ^ 2 = 2 * mX * mY / (mX + 2 * mY) * rho ^ 2 := by
  field_simp
  ring

end EffectiveInertiaTensorOfABent
